import Mathlib

/-!
# Thickness error in absorption-edge thermometry of a growing layer

The temperature of a growing layer is read from its apparent absorption edge, the photon energy at which the optical depth for a single pass has a fixed value τ. The layer is uniform, and below the gap E_g its absorption coefficient is a_g·exp((E − E_g)/ww), with a_g independent of temperature. The calibration curve belongs to thickness p, while the layer has thickness y. The gap is linear in temperature T with slope dE_g/dT = −bb. The tail width ww is an energy, taken at the true temperature; it is either constant or changes linearly with temperature at the rate uu. Dt is the inferred minus the true temperature, l1 = ln(a_g·p/τ) and l2 = ln(a_g·y/τ).
-/

open Real

namespace ThicknessErrorInAbsorptionEdgeThermometry

/-- For a constant tail width, the derivative of the temperature error ww·ln(y/p)/bb with respect to the layer thickness y is ww/(bb·y). -/
theorem deriv_temperature_error_wrt_thickness (bb ww p y : ℝ) (hbb : 0 < bb) (hww : 0 < ww) (hp : 0 < p) (hy : 0 < y) :
    deriv (fun y ↦ ww * log (y / p) / bb) y = ww / (bb * y) := by
  have hder : HasDerivAt (fun y ↦ ww * log (y / p) / bb) _ y :=
    ((((hasDerivAt_id' _).div_const p).log (by positivity)).const_mul ww).div_const bb
  rw [hder.deriv]
  field_simp

/-- With a tail width that rises linearly with temperature, the error Dt = ww·(l2 − l1)/(bb + uu·l1) satisfies the condition that the calibration edge at the inferred temperature equals the layer's apparent edge at the true temperature. Both edges are written relative to the gap at the true temperature. -/
theorem temperature_error_satisfies_edge_matching (bb uu ww l1 l2 Dt : ℝ) (hbb : 0 < bb) (huu : 0 < uu) (hww : 0 < ww) (hl1 : 0 < l1)
    (hl2 : 0 < l2) (eDt : Dt = ww * (l2 - l1) / (bb + uu * l1)) :
    (-bb) * Dt - (ww + uu * Dt) * l1 = (-ww) * l2 := by
  subst eDt
  field_simp
  ring

end ThicknessErrorInAbsorptionEdgeThermometry
